import Mathlib

/-!
# Strains in the neck of a crystal hanging from its seed

A crystal pulled from the melt hangs at rest from a vertical cylindrical neck. The neck is a homogeneous, linearly elastic cubic crystal with a cube axis vertical. Here x and y are horizontal coordinates measured from the neck's axis, and z is the height above its lower end. s0 is the uniform tensile stress at that end, counted from ambient pressure, and w is the solid's weight per unit volume (density times gravitational acceleration). Ym is Young's modulus and nu is Poisson's ratio for loading along the cube axis. For the axial stress s0 + w·z, with all other stress components zero, the displacements considered along x and z are

u_x = −nu·(s0 + w·z)·x/Ym,
u_z = (s0·z + w·z²/2 + nu·w·(x² + y²)/2)/Ym.

The theorems compute strains from these displacements, taking all seven quantities as positive.
-/

open Real

namespace StrainsInTheNeckOfA

/-- The axial strain ∂u_z/∂z equals the axial stress s0 + w·z divided by Young's modulus Ym. -/
theorem axial_strain_eq_stress_div_young_modulus (x y z s0 w nu Ym : ℝ) (hx : 0 < x) (hy : 0 < y) (hz : 0 < z) (hs0 : 0 < s0) (hw : 0 < w)
    (hnu : 0 < nu) (hYm : 0 < Ym) :
    deriv (fun z ↦ (s0 * z + w * z ^ 2 / 2 + nu * w * (x ^ 2 + y ^ 2) / 2) / Ym) z = (s0 + w * z) / Ym := by
  have hder : HasDerivAt (fun z ↦ (s0 * z + w * z ^ 2 / 2 + nu * w * (x ^ 2 + y ^ 2) / 2) / Ym) _ z :=
    ((((hasDerivAt_id' _).const_mul s0).fun_add ((((hasDerivAt_id' _).fun_pow 2).const_mul w).div_const 2)).add_const (nu * w * (x ^ 2 + y ^ 2) / 2)).div_const Ym
  rw [hder.deriv]
  ring

/-- The shear strain in the x–z plane vanishes: ∂u_x/∂z + ∂u_z/∂x = 0. -/
theorem xz_shear_strain_vanishes (x y z s0 w nu Ym : ℝ) (hx : 0 < x) (hy : 0 < y) (hz : 0 < z) (hs0 : 0 < s0) (hw : 0 < w)
    (hnu : 0 < nu) (hYm : 0 < Ym) :
    deriv (fun z ↦ (-nu) * (s0 + w * z) * x / Ym) z + deriv (fun x ↦ (s0 * z + w * z ^ 2 / 2 + nu * w * (x ^ 2 + y ^ 2) / 2) / Ym) x = 0 := by
  have hder1 : HasDerivAt (fun z ↦ (-nu) * (s0 + w * z) * x / Ym) _ z :=
    (((((hasDerivAt_id' _).const_mul w).const_add s0).const_mul (-nu)).mul_const x).div_const Ym
  have hder2 : HasDerivAt (fun x ↦ (s0 * z + w * z ^ 2 / 2 + nu * w * (x ^ 2 + y ^ 2) / 2) / Ym) _ x :=
    ((((((hasDerivAt_id' _).fun_pow 2).add_const (y ^ 2)).const_mul (nu * w)).div_const 2).const_add (s0 * z + w * z ^ 2 / 2)).div_const Ym
  rw [hder1.deriv, hder2.deriv]
  ring

end StrainsInTheNeckOfA
